import Mathlib

/-!
# Temperature slope of the fixed charge in a growing silicon oxide

In this model, oxide grows on bare silicon at a constant velocity vs for a time ts. New oxide contains gs charged defects per unit volume, independent of temperature and velocity. Each defect relaxes independently and irreversibly to a neutral state at the rate ks. The number N of charged defects per unit area therefore obeys dN/d(ts) = gs·vs − ks·N, with N = 0 at the start and steady value gs·vs/ks.

Both rates follow Arrhenius laws, vs = v0·exp(−Evs/(kb·Ts)) and ks = k0·exp(−Ers/(kb·Ts)). Here Ts is the absolute oxidation temperature, kb is Boltzmann's constant, v0 and k0 are constant prefactors, and Evs and Ers are the constant activation energies of growth and relaxation. Tr is a fixed absolute reference temperature. All these parameters and ts are positive in the theorems, and log is the natural logarithm.
-/

open Real

namespace TemperatureSlopeOfTheFixedCharge

/-- The Arrhenius variable (1/Tr − 1/Ts)/kb, which refers the rates to the temperature Tr, has the derivative 1/(kb·Ts²) with respect to Ts. -/
theorem arrhenius_variable_temperature_derivative (Ts Tr kb : ℝ) (hTs : 0 < Ts) (hTr : 0 < Tr) (hkb : 0 < kb) :
    deriv (fun Ts ↦ (1 / Tr - 1 / Ts) / kb) Ts = 1 / (kb * Ts ^ 2) := by
  have hder : HasDerivAt (fun Ts ↦ (1 / Tr - 1 / Ts) / kb) _ Ts :=
    (((hasDerivAt_const _ 1).fun_div (hasDerivAt_id' _) (by positivity)).const_sub (1 / Tr)).div_const kb
  rw [hder.deriv]
  ring

/-- The density N = (gs·vs/ks)·(1 − exp(−ks·ts)) satisfies the balance equation: its derivative with respect to the time ts equals the generation rate gs·vs minus the relaxation loss ks·N. -/
theorem charged_defect_density_satisfies_balance (gs vs ks ts : ℝ) (hgs : 0 < gs) (hvs : 0 < vs) (hks : 0 < ks) (hts : 0 < ts) :
    deriv (fun ts ↦ gs * vs / ks * (1 - exp ((-ks) * ts))) ts = gs * vs - ks * (gs * vs / ks * (1 - exp ((-ks) * ts))) := by
  have hder : HasDerivAt (fun ts ↦ gs * vs / ks * (1 - exp ((-ks) * ts))) _ ts :=
    (((hasDerivAt_id' _).const_mul (-ks)).exp.const_sub 1).const_mul (gs * vs / ks)
  rw [hder.deriv]
  field_simp
  ring

/-- With Arrhenius laws for growth and relaxation, the logarithm of the steady density gs·vs/ks has the derivative (Evs − Ers)/(kb·Ts²) with respect to the temperature Ts. -/
theorem steady_density_log_temperature_slope (gs Ts Evs Ers kb v0 k0 : ℝ) (hgs : 0 < gs) (hTs : 0 < Ts) (hEvs : 0 < Evs)
    (hErs : 0 < Ers) (hkb : 0 < kb) (hv0 : 0 < v0) (hk0 : 0 < k0) :
    deriv (fun Ts ↦ log (gs * v0 * exp ((-Evs) / (kb * Ts)) / (k0 * exp ((-Ers) / (kb * Ts))))) Ts = (Evs - Ers) / (kb * Ts ^ 2) := by
  have hder : HasDerivAt (fun Ts ↦ log (gs * v0 * exp ((-Evs) / (kb * Ts)) / (k0 * exp ((-Ers) / (kb * Ts))))) _ Ts :=
    ((((hasDerivAt_const _ (-Evs)).fun_div ((hasDerivAt_id' _).const_mul kb) (by positivity)).exp.const_mul (gs * v0)).fun_div (((hasDerivAt_const _ (-Ers)).fun_div ((hasDerivAt_id' _).const_mul kb) (by positivity)).exp.const_mul k0) (by positivity)).log (by positivity)
  rw [hder.deriv]
  field_simp
  ring

/-- With the Arrhenius growth law and a fixed duration ts, the logarithm of gs·vs·ts, the number of defects created per unit area, has the derivative Evs/(kb·Ts²) with respect to the temperature Ts. -/
theorem created_defects_log_temperature_slope_at_fixed_time (gs ts Ts Evs kb v0 : ℝ) (hgs : 0 < gs) (hts : 0 < ts) (hTs : 0 < Ts) (hEvs : 0 < Evs)
    (hkb : 0 < kb) (hv0 : 0 < v0) :
    deriv (fun Ts ↦ log (gs * v0 * exp ((-Evs) / (kb * Ts)) * ts)) Ts = Evs / (kb * Ts ^ 2) := by
  have hder : HasDerivAt (fun Ts ↦ log (gs * v0 * exp ((-Evs) / (kb * Ts)) * ts)) _ Ts :=
    ((((hasDerivAt_const _ (-Evs)).fun_div ((hasDerivAt_id' _).const_mul kb) (by positivity)).exp.const_mul (gs * v0)).mul_const ts).log (by positivity)
  rw [hder.deriv]
  field_simp
  ring

end TemperatureSlopeOfTheFixedCharge
